import Mathlib

/-!
# Congruent evaporation of a binary regular-solution melt

A well-mixed binary melt of A and B evaporates into vacuum at temperature T. The melt is a regular solution with interaction energy W (ln γ_A = W(1 − x)²/(RT)), the vapour is ideal and monatomic, nothing returns, and both evaporation coefficients are 1.

x is the mole fraction of A in the melt. S is the selectivity (J_A/x)/(J_B/(1 − x)), with J_A and J_B the molar evaporation fluxes. w is W/(RT), and lam is ln(p_A√M_B/(p_B√M_A)), with p_A and p_B the vapour pressures of the pure liquids and M_A and M_B the molar masses.

Vapour and melt agree at the congruent composition x* = 1/2 + lam/(2w). Near it, to first order, x − x* varies as n^κ, where n is the amount of melt left and κ = −2w x*(1 − x*).
-/

open Real

namespace CongruentEvaporationOfABinaryRegular

/-- The fraction of A in the evaporating flux, xS/(xS + 1 − x), exceeds the mole fraction x in the melt by x(1 − x)(S − 1)/(1 + x(S − 1)). -/
theorem vapour_melt_composition_difference (x S : ℝ) (hx : 0 < x) (hS : 0 < S) (hne : x * S + 1 - x ≠ 0)
    (hne1 : 1 + x * (S - 1) ≠ 0) :
    x * S / (x * S + 1 - x) - x = x * (1 - x) * (S - 1) / (1 + x * (S - 1)) := by
  field_simp
  ring

/-- For positive w and lam, the exponent κ = −2w x*(1 − x*) equals (lam² − w²)/(2w). -/
theorem drift_exponent_at_congruent_composition (w lam : ℝ) (hw : 0 < w) (hlam : 0 < lam) :
    (-2) * w * (1 / 2 + lam / (2 * w)) * (1 / 2 - lam / (2 * w)) = (lam ^ 2 - w ^ 2) / (2 * w) := by
  field_simp
  ring

/-- For positive lam, the window of w between the appearance of a congruent composition at w = lam and its entry into the miscibility gap at w = lam(e^lam + 1)/(e^lam − 1) has the width 2 lam/(e^lam − 1). -/
theorem width_of_single_phase_congruent_window (lam : ℝ) (hlam : 0 < lam) (hne : exp lam - 1 ≠ 0) :
    lam * (exp lam + 1) / (exp lam - 1) - lam = 2 * lam / (exp lam - 1) := by
  field_simp
  ring

end CongruentEvaporationOfABinaryRegular
